import Mathlib

/-!
# Emission, absorption and the Boltzmann plot of a molecular rotational line

A molecular electric dipole line is observed in a uniform gas column of length LL, optically thin in emission, with equally populated sublevels. In SI units, hh is Planck's constant, cc the speed of light, ee the vacuum permittivity and kk Boltzmann's constant. The line has vacuum wavenumber nu, vibronic transition moment mu, Hönl–London factor SS and nuclear-spin weight gg. Its upper and lower levels have rotational quantum numbers Ju, Jl and number densities nup, nlo. The Boltzmann distribution is nup = CC·gg·(2Ju+1)·exp(−hh·cc·Fv/(kk·TT)), with normalisation CC, upper rotational term value Fv (a wavenumber) and upper-state rotational temperature TT. The upper-to-lower population ratio per sublevel is ρ = exp(−x). The dipole formula for the spontaneous rate A and the Einstein relations A = 8π·hh·cc·nu³·B↓, (2Jl+1)·B↑ = (2Ju+1)·B↓ (B↑ absorption, B↓ stimulated emission) are premises. All variables are taken positive.
-/

open Real

namespace EmissionAbsorptionAndTheBoltzmannPlot

/-- With ω = 2π·cc·nu and ħ = hh/(2π), the dipole rate ω³·mu²·SS/(3π·ee·ħ·cc³·(2Ju+1)) equals A = 16π³·nu³·mu²·SS/(3·ee·hh·(2Ju+1)). -/
theorem spontaneous_rate_in_terms_of_wavenumber (nu mu SS hh cc ee Ju : ℝ) (hnu : 0 < nu) (hmu : 0 < mu) (hSS : 0 < SS) (hhh : 0 < hh)
    (hcc : 0 < cc) (hee : 0 < ee) (hJu : 0 < Ju) :
    (2 * π * cc * nu) ^ 3 * mu ^ 2 * SS / (3 * π * ee * (hh / (2 * π)) * cc ^ 3 * (2 * Ju + 1)) = 16 * π ^ 3 * nu ^ 3 * mu ^ 2 * SS / (3 * ee * hh * (2 * Ju + 1)) := by
  field_simp
  ring

/-- Inserting the spontaneous rate A into the line radiance I = (LL/(4π))·hh·cc·nu·nup·A gives 4π²·cc·LL·mu²/(3·ee) times nu⁴·SS·nup/(2Ju+1). -/
theorem line_radiance_with_fourth_power_of_wavenumber (nu mu SS hh cc ee LL Ju nup : ℝ) (hnu : 0 < nu) (hmu : 0 < mu) (hSS : 0 < SS)
    (hhh : 0 < hh) (hcc : 0 < cc) (hee : 0 < ee) (hLL : 0 < LL) (hJu : 0 < Ju)
    (hnup : 0 < nup) :
    LL / (4 * π) * hh * cc * nu * nup * 16 * π ^ 3 * nu ^ 3 * mu ^ 2 * SS / (3 * ee * hh * (2 * Ju + 1)) = 4 * π ^ 2 * cc * LL * mu ^ 2 / (3 * ee) * nu ^ 4 * SS * nup / (2 * Ju + 1) := by
  field_simp
  ring

/-- For the line radiance I of a Boltzmann-populated upper level, the derivative of ln(I/(gg·nu⁴·SS)) with respect to the term value Fv, with the other variables fixed, is −hh·cc/(kk·TT). -/
theorem emission_boltzmann_plot_slope (nu mu SS hh cc ee kk TT LL Ju gg CC Fv : ℝ) (hnu : 0 < nu) (hmu : 0 < mu) (hSS : 0 < SS)
    (hhh : 0 < hh) (hcc : 0 < cc) (hee : 0 < ee) (hkk : 0 < kk) (hTT : 0 < TT) (hLL : 0 < LL)
    (hJu : 0 < Ju) (hgg : 0 < gg) (hCC : 0 < CC) (hFv : 0 < Fv) :
    deriv (fun Fv ↦ log (LL / (4 * π) * hh * cc * nu * 16 * π ^ 3 * nu ^ 3 * mu ^ 2 * SS / (3 * ee * hh * (2 * Ju + 1)) * CC * gg * (2 * Ju + 1) * exp ((-hh) * cc * Fv / (kk * TT)) / (gg * nu ^ 4 * SS))) Fv = (-hh) * cc / (kk * TT) := by
  have hder : HasDerivAt (fun Fv ↦ log (LL / (4 * π) * hh * cc * nu * 16 * π ^ 3 * nu ^ 3 * mu ^ 2 * SS / (3 * ee * hh * (2 * Ju + 1)) * CC * gg * (2 * Ju + 1) * exp ((-hh) * cc * Fv / (kk * TT)) / (gg * nu ^ 4 * SS))) _ Fv :=
    (((((hasDerivAt_id' _).const_mul ((-hh) * cc)).div_const (kk * TT)).exp.const_mul (LL / (4 * π) * hh * cc * nu * 16 * π ^ 3 * nu ^ 3 * mu ^ 2 * SS / (3 * ee * hh * (2 * Ju + 1)) * CC * gg * (2 * Ju + 1))).div_const (gg * nu ^ 4 * SS)).log (by positivity)
  rw [hder.deriv]
  field_simp

/-- With B↑ and B↓ expressed through A by the Einstein relations, the integrated absorption coefficient hh·nu·(nlo·B↑ − nup·B↓) equals 2π²·mu²/(3·ee·hh·cc) times nu·SS·(1 − ρ)·nlo/(2Jl+1), where ρ = nup·(2Jl+1)/(nlo·(2Ju+1)). -/
theorem integrated_absorption_with_stimulated_emission_factor (nu mu SS hh cc ee Ju Jl nup nlo : ℝ) (hnu : 0 < nu) (hmu : 0 < mu) (hSS : 0 < SS)
    (hhh : 0 < hh) (hcc : 0 < cc) (hee : 0 < ee) (hJu : 0 < Ju) (hJl : 0 < Jl)
    (hnup : 0 < nup) (hnlo : 0 < nlo) :
    hh * nu * (nlo * (2 * Ju + 1) / (2 * Jl + 1) - nup) * 16 * π ^ 3 * nu ^ 3 * mu ^ 2 * SS / (3 * ee * hh * (2 * Ju + 1)) / (8 * π * hh * cc * nu ^ 3) = 2 * π ^ 2 * mu ^ 2 / (3 * ee * hh * cc) * nu * SS * nlo / (2 * Jl + 1) * (1 - nup * (2 * Jl + 1) / (nlo * (2 * Ju + 1))) := by
  field_simp
  ring

/-- For a population ratio per sublevel ρ = exp(−x) with x > 0, the line radiance per unit column length divided by the integrated absorption coefficient has the Planck form 2·hh·cc²·nu³/(exp(x) − 1). -/
theorem emission_to_absorption_ratio_has_planck_form (x nu mu SS hh cc ee : ℝ) (hx : 0 < x) (hnu : 0 < nu) (hmu : 0 < mu) (hSS : 0 < SS)
    (hhh : 0 < hh) (hcc : 0 < cc) (hee : 0 < ee)
    (hne : 2 * π ^ 2 * mu ^ 2 * nu * SS * (1 - exp (-x)) / (3 * ee * hh * cc) ≠ 0)
    (hne1 : exp x - 1 ≠ 0) :
    4 * π ^ 2 * cc * mu ^ 2 * nu ^ 4 * SS * exp (-x) / (3 * ee) / (2 * π ^ 2 * mu ^ 2 * nu * SS * (1 - exp (-x)) / (3 * ee * hh * cc)) = 2 * hh * cc ^ 2 * nu ^ 3 / (exp x - 1) := by
  simp only [Real.exp_add, Real.exp_sub, Real.exp_neg]
  field_simp
  ring

end EmissionAbsorptionAndTheBoltzmannPlot
